# A parity gate turns a one-qubit Z evolution into the exponential of a Z string

For general t, applying exp(−itZ) to each of two qubits does not produce exp(−it Z⊗Z). On the basis state |01⟩ the two separate phases cancel, while Z⊗Z has eigenvalue −1 there:

(exp(−itZ) ⊗ exp(−itZ)) |01⟩ = |01⟩

exp(−it Z⊗Z) |01⟩ = e^{it} |01⟩

For general t the mismatch is more than a global phase: the separate evolutions give |00⟩ and |11⟩ the different phases e^{−2it} and e^{2it}, while exp(−it Z⊗Z) gives both the phase e^{−it}. The phase required depends on the parity of the bits, which no single qubit holds. A gate V that writes the parity onto one qubit q repairs this: evolve q alone, then undo V. For a set S of qubits containing q, with Z_S the product of Z over S,

V† exp(−itZ_q) V = exp(−itZ_S).

Qubit Hamiltonians for electronic structure can be written as real linear combinations of Pauli strings, and one way to simulate them is a product formula that exponentiates the strings one at a time. The identity here treats one such string, on a finite register with ideal gates, and says nothing about the error of splitting the sum.

## Bit strings, operators and the parity gate

The qubits are labelled by a finite type `ι`. A basis state is a function x from labels to bits, and bits live in `ZMod 2`, where addition is exclusive or.

```lean
import Mathlib

open Matrix

namespace ParityCircuit

noncomputable section

variable {ι : Type*} [Fintype ι] [DecidableEq ι]
```

Each bit b carries a sign s(b), the eigenvalue of Z on |b⟩:

s(0) = 1, s(1) = −1.

```lean
/-- The sign attached to a bit: `+1` for `0` and `-1` for `1`. -/
def bitSign (b : ZMod 2) : ℂ := if b = 0 then 1 else -1
```

Hence Z is the diagonal matrix with entries s(0) and s(1).

```lean
/-- The Pauli matrix `Z` of one qubit. -/
def pauliZ : Matrix (ZMod 2) (ZMod 2) ℂ := Matrix.diagonal bitSign
```

A tensor product of one-qubit operators A_i is defined by its matrix elements:

⟨x| ⊗_i A_i |y⟩ = ∏_i ⟨x_i| A_i |y_i⟩.

```lean
/-- The tensor product of one single-qubit operator per qubit. -/
def tensor (A : ι → Matrix (ZMod 2) (ZMod 2) ℂ) :
    Matrix (ι → ZMod 2) (ι → ZMod 2) ℂ :=
  Matrix.of fun x y => ∏ i, A i (x i) (y i)
```

The string Z_S has the factor Z on the qubits of S and the identity elsewhere. In particular, `zString {q}` is Z_q acting on the full register.

```lean
/-- The Pauli string with `Z` on the qubits in `S` and the identity elsewhere. -/
def zString (S : Finset ι) : Matrix (ι → ZMod 2) (ι → ZMod 2) ℂ :=
  tensor fun i => if i ∈ S then pauliZ else 1
```

A map f on bit strings defines a matrix G_f by

G_f |x⟩ = |f(x)⟩.

Columns are inputs and rows are outputs. The definition accepts any f, so unitarity has to be proved.

```lean
/-- The gate that sends the basis state `x` to the basis state `f x`. -/
def basisGate (f : (ι → ZMod 2) → (ι → ZMod 2)) :
    Matrix (ι → ZMod 2) (ι → ZMod 2) ℂ :=
  Matrix.of fun y x => if y = f x then 1 else 0
```

The parity map p leaves every bit alone except bit q:

p(x)_q = Σ_{i∈S} x_i, p(x)_i = x_i for i ≠ q.

```lean
/-- Replace bit `q` by the parity of the bits in `S`. -/
def parityMap (S : Finset ι) (q : ι) (x : ι → ZMod 2) : ι → ZMod 2 :=
  Function.update x q (∑ i ∈ S, x i)
```

Its matrix is V = G_p.

```lean
/-- The gate `V` that writes the parity of the qubits in `S` on qubit `q`. -/
def parityGate (S : Finset ι) (q : ι) : Matrix (ι → ZMod 2) (ι → ZMod 2) ℂ :=
  basisGate (parityMap S q)
```

A CNOT with control c and target q replaces x_q by x_q + x_c. It is the usual gate when c ≠ q, the only case used below.

```lean
/-- For `c ≠ q`, the CNOT gate with control `c` and target `q`. -/
def cnot (c q : ι) : Matrix (ι → ZMod 2) (ι → ZMod 2) ℂ :=
  basisGate fun x => Function.update x q (x q + x c)
```

Time evolution is the matrix exponential exp(−itH) with ħ = 1 and t real. In the convention R_z(θ) = exp(−iθZ/2), the rotation angle is θ = 2t.

```lean
/-- The time evolution `exp(-i t H)`. -/
def evolution (H : Matrix (ι → ZMod 2) (ι → ZMod 2) ℂ) (t : ℝ) :
    Matrix (ι → ZMod 2) (ι → ZMod 2) ℂ :=
  NormedSpace.exp ((-(Complex.I * (t : ℂ))) • H)
```

## The sign of a parity is a product of signs

For two bits,

s(a + b) = s(a) s(b).

The only case that needs a thought is a = b = 1, where 1 + 1 = 0 and (−1)(−1) = 1. Adding one qubit at a time, starting from s(0) = 1 for the empty set, gives

s(Σ_{i∈S} x_i) = ∏_{i∈S} s(x_i).

The proof checks the four cases in `hadd` and then does this induction on S.

```lean
omit [Fintype ι] in
/-- The sign of a parity is the product of the signs of the bits. -/
theorem bitSign_sum (S : Finset ι) (x : ι → ZMod 2) :
    bitSign (∑ i ∈ S, x i) = ∏ i ∈ S, bitSign (x i) := by
  have h01 : ∀ a : ZMod 2, a = 0 ∨ a = 1 := by decide
  have h10 : (1 : ZMod 2) ≠ 0 := by decide
  have h11 : (1 : ZMod 2) + 1 = 0 := by decide
  have hadd : ∀ a b : ZMod 2, bitSign (a + b) = bitSign a * bitSign b := by
    intro a b
    rcases h01 a with rfl | rfl <;> rcases h01 b with rfl | rfl
    · simp [bitSign]
    · simp [bitSign]
    · simp [bitSign]
    · rw [h11]; simp [bitSign, h10]
  induction S using Finset.induction_on with
  | empty => simp [bitSign]
  | insert a s ha ih => rw [Finset.sum_insert ha, Finset.prod_insert ha, hadd, ih]
```

The diagonal elements of Z_S follow at once:

⟨x| Z_S |x⟩ = ∏_{i∈S} s(x_i) = s(Σ_{i∈S} x_i).

If x ≠ y, they differ at some qubit i. The factor there is an off-diagonal element of Z or of the identity, so the whole product vanishes. The split `by_cases h : x = y` separates these two cases.

```lean
/-- A `Z` string is diagonal, and its entries are the signs of the parity of `S`. -/
theorem zString_eq_diagonal (S : Finset ι) :
    zString S = Matrix.diagonal fun x => bitSign (∑ i ∈ S, x i) := by
  ext x y
  simp only [zString, tensor, Matrix.of_apply]
  by_cases h : x = y
  · subst h
    have hi : ∀ i, (if i ∈ S then pauliZ else 1 : Matrix (ZMod 2) (ZMod 2) ℂ) (x i) (x i)
        = if i ∈ S then bitSign (x i) else 1 := by
      intro i
      by_cases hS : i ∈ S <;> simp [hS, pauliZ]
    simp only [hi]
    rw [Matrix.diagonal_apply_eq, bitSign_sum, Finset.prod_ite_mem, Finset.univ_inter]
  · -- one differing bit makes the whole product vanish
    obtain ⟨i, hi⟩ := Function.ne_iff.mp h
    rw [Matrix.diagonal_apply_ne _ h]
    apply Finset.prod_eq_zero (Finset.mem_univ i)
    by_cases hS : i ∈ S <;> simp [hS, pauliZ, hi]
```

Tensor products also multiply factor by factor, which is needed later for changes of local basis. Summing over intermediate bit strings z and using the distributive law,

Σ_z ∏_i ⟨x_i|A_i|z_i⟩⟨z_i|B_i|y_i⟩ = ∏_i Σ_b ⟨x_i|A_i|b⟩⟨b|B_i|y_i⟩ = ∏_i ⟨x_i|A_i B_i|y_i⟩.

```lean
/-- Tensor products of single-qubit operators multiply qubit by qubit. -/
theorem tensor_mul (A B : ι → Matrix (ZMod 2) (ZMod 2) ℂ) :
    tensor A * tensor B = tensor fun i => A i * B i := by
  ext x y
  simp only [tensor, Matrix.of_apply, Matrix.mul_apply, Finset.prod_univ_sum,
    Fintype.piFinset_univ, Finset.prod_mul_distrib]
```

## The parity map is reversible when q is in S

Suppose p(x) = p(y). All bits other than q agree, and so do the parities. Since q ∈ S, the missing bit can be recovered:

x_q = Σ_{i∈S} x_i − Σ_{i∈S, i≠q} x_i.

The same formula holds for y with equal right-hand side, so x_q = y_q. In the proof, `hne` and `hs` extract the two agreements, and `linear_combination` performs the subtraction.

The condition q ∈ S matters. Take two qubits 0 and 1, with S = {0} and q = 1. Then p(x₀, x₁) = (x₀, x₀), and V sends both |00⟩ and |01⟩ to |00⟩. Therefore

⟨00| V†V |01⟩ = 1, ⟨00| V†Z_1V |01⟩ = 1.

The first element would be 0 if V were unitary, and the second would be 0 if V†Z_1V were Z_0.

```lean
omit [Fintype ι] in
/-- If `q` belongs to `S`, writing the parity of `S` on bit `q` loses no information. -/
theorem parityMap_injective (S : Finset ι) (q : ι) (hq : q ∈ S) :
    Function.Injective (parityMap S q) := by
  intro x y h
  have hne : ∀ i, i ≠ q → x i = y i := fun i hi => by
    simpa [parityMap, hi] using congrFun h i
  have hs : ∑ i ∈ S, x i = ∑ i ∈ S, y i := by
    simpa [parityMap] using congrFun h q
  have hx : x q + ∑ i ∈ S.erase q, x i = ∑ i ∈ S, x i := Finset.add_sum_erase S x hq
  have hy : y q + ∑ i ∈ S.erase q, y i = ∑ i ∈ S, y i := Finset.add_sum_erase S y hq
  have he : ∑ i ∈ S.erase q, x i = ∑ i ∈ S.erase q, y i :=
    Finset.sum_congr rfl fun i hi => hne i (Finset.ne_of_mem_erase hi)
  funext i
  by_cases hi : i = q
  · subst hi
    linear_combination hx - hy + hs - he
  · exact hne i hi
```

## Conjugation relabels a diagonal operator

Let D be diagonal with entries d(z). For an injective f,

⟨x| G_f† D G_f |y⟩ = Σ_z [z = f(x)] d(z) [z = f(y)] = δ_{xy} d(f(x)),

where a bracket is 1 if its condition holds and 0 otherwise. The sum leaves a nonzero term only when f(x) = f(y), and injectivity turns that into x = y. Lean writes the adjoint as `ᴴ`.

```lean
/-- Conjugating a diagonal operator by the gate of an injective map `f` relabels its
entries by `f`. -/
theorem basisGate_conj_diagonal (f : (ι → ZMod 2) → (ι → ZMod 2))
    (hf : Function.Injective f) (d : (ι → ZMod 2) → ℂ) :
    (basisGate f)ᴴ * Matrix.diagonal d * basisGate f = Matrix.diagonal fun x => d (f x) := by
  ext x y
  rw [Matrix.mul_apply]
  simp only [Matrix.mul_diagonal, Matrix.conjTranspose_apply, basisGate, Matrix.of_apply,
    mul_ite, mul_one, mul_zero, Finset.sum_ite_eq', Finset.mem_univ, if_true]
  by_cases h : x = y
  · subst h; simp
  · have h' : f y ≠ f x := fun e => h (hf e).symm
    simp [h, h']
```

## Unitary conjugation passes through the exponential

If W†W = 1 for a finite square matrix, then WW† = 1 as well. Inner factors cancel in every power,

(W†HW)^k = W†H^k W,

and summing the exponential series gives

W† exp(−itH) W = exp(−it W†HW).

Mathlib's `Matrix.exp_conj'` states this with W⁻¹; the proof identifies W⁻¹ with W† and moves the scalar −it outside the conjugation.

```lean
/-- Conjugating a time evolution by a unitary conjugates its Hamiltonian. -/
theorem evolution_conj (W H : Matrix (ι → ZMod 2) (ι → ZMod 2) ℂ) (hW : Wᴴ * W = 1)
    (t : ℝ) : Wᴴ * evolution H t * W = evolution (Wᴴ * H * W) t := by
  have hu : IsUnit W := ⟨⟨W, Wᴴ, mul_eq_one_comm.mp hW, hW⟩, rfl⟩
  have h := Matrix.exp_conj' W ((-(Complex.I * (t : ℂ))) • H) hu
  rw [Matrix.inv_eq_left_inv hW, Matrix.mul_smul, Matrix.smul_mul] at h
  exact h.symm
```

## CNOTs build the parity gate

Gates of bit-string maps compose as the maps do:

G_f G_g = G_{f∘g}.

For a list L of controls not containing q, the product of the CNOTs onto q therefore performs

x_q ↦ x_q + Σ_{c∈L} x_c.

The proof is by induction on L. The CNOT at the head of the list acts last, and its control is still unchanged because c ≠ q. Choosing L to list S without q makes the new bit the parity of S, so V consists of |S| − 1 CNOTs. If S = {q}, the list is empty and V is the identity.

```lean
/-- The parity gate is the product of the CNOT gates onto `q` controlled by the other
qubits of `S`. -/
theorem parityGate_eq_cnots (S : Finset ι) (q : ι) (hq : q ∈ S) :
    ((S.erase q).toList.map fun c => cnot c q).prod = parityGate S q := by
  have hmul : ∀ f g : (ι → ZMod 2) → (ι → ZMod 2),
      basisGate f * basisGate g = basisGate fun x => f (g x) := by
    intro f g
    ext y x
    simp only [basisGate, Matrix.of_apply, Matrix.mul_apply, mul_ite, mul_one, mul_zero,
      Finset.sum_ite_eq', Finset.mem_univ, if_true]
  -- a list of CNOTs adds all its control bits to the target
  have hlist : ∀ L : List ι, q ∉ L → (L.map fun c => cnot c q).prod =
      basisGate fun x => Function.update x q (x q + (L.map x).sum) := by
    intro L
    induction L with
    | nil =>
      intro _
      ext y x
      simp [basisGate, Matrix.one_apply]
    | cons c L ih =>
      intro hL
      have hc : c ≠ q := fun e => hL (by simp [e])
      have hL' : q ∉ L := fun e => hL (List.mem_cons_of_mem _ e)
      rw [List.map_cons, List.prod_cons, ih hL', cnot, hmul]
      congr 1
      funext x
      simp only [Function.update_self, Function.update_of_ne hc, Function.update_idem,
        List.map_cons, List.sum_cons]
      congr 1
      ring
  rw [hlist _ (by simp), parityGate]
  congr 1
  funext x
  rw [parityMap, Finset.sum_map_toList, Finset.add_sum_erase S x hq]
```

## The Z string from a single Z

The relabelling rule now gives two results. With d(z) = 1 it says

V†V = 1.

With d(z) = s(z_q), the diagonal of Z_q, it says that V†Z_qV has diagonal entries

s(p(x)_q) = s(Σ_{i∈S} x_i),

which are those of Z_S. The two bullets of the proof are these two choices of d.

```lean
/-- If `q` belongs to `S`, the parity gate `V` is unitary, and `V* Z_q V` is the `Z` string on `S`.
-/
theorem parityGate_conj (S : Finset ι) (q : ι) (hq : q ∈ S) :
    (parityGate S q)ᴴ * parityGate S q = 1 ∧
      (parityGate S q)ᴴ * zString {q} * parityGate S q = zString S := by
  have h := basisGate_conj_diagonal _ (parityMap_injective S q hq)
  constructor
  · simpa [parityGate] using h fun _ => 1
  · rw [zString_eq_diagonal, zString_eq_diagonal, parityGate, h]
    simp [parityMap]
```

## Other Pauli strings by local basis changes

Let U_i be a unitary on each qubit and T = ⊗_i U_i. Multiplying factor by factor gives T†T = 1 and

T†Z_S T = ⊗_i B_i, with B_i = U_i†ZU_i for i ∈ S and B_i = 1 otherwise.

Unitaries outside S cancel. Conjugating by V and then by T,

(VT)† exp(−itZ_q) VT = T† exp(−itZ_S) T = exp(−it ⊗_i B_i).

As a circuit, read from right to left, this applies the basis changes, computes the parity, evolves q, and reverses the first two steps. A Hadamard gate for U_i makes B_i = X, a substitution left to the reader since the theorem keeps U_i general.

In the proof, `hT` is the unitarity of T, `hH` is the rotated string, and the final `calc` regroups the product before using `evolution_conj` twice.

```lean
set_option maxHeartbeats 400000 in
/-- If `q` belongs to `S`, conjugation by the circuit that applies single-qubit unitaries `U i` and
then the parity gate turns `exp(-i t Z_q)` into the exponential of the string with factors `U i* Z U
i` on `S` and the identity elsewhere. -/
theorem string_exponential (S : Finset ι) (q : ι) (hq : q ∈ S)
    (U : ι → Matrix (ZMod 2) (ZMod 2) ℂ) (hU : ∀ i, (U i)ᴴ * U i = 1) (t : ℝ) :
    (parityGate S q * tensor U)ᴴ * evolution (zString {q}) t * (parityGate S q * tensor U) =
      evolution (tensor fun i => if i ∈ S then (U i)ᴴ * pauliZ * U i else 1) t := by
  obtain ⟨hV, hZ⟩ := parityGate_conj S q hq
  have hadj : (tensor U)ᴴ = tensor fun i => (U i)ᴴ := by
    ext x y
    simp only [tensor, Matrix.conjTranspose_apply, Matrix.of_apply, star_prod]
  have hempty : zString (∅ : Finset ι) = 1 := by
    rw [zString_eq_diagonal]
    simp [bitSign]
  have hone : tensor (fun _ : ι => (1 : Matrix (ZMod 2) (ZMod 2) ℂ)) = 1 := by
    simpa [zString] using hempty
  have hT : (tensor U)ᴴ * tensor U = 1 := by
    rw [hadj, tensor_mul]
    simp only [hU]
    exact hone
  -- the local unitaries rotate each factor of the Z string
  have hf : (fun i => (U i)ᴴ * (if i ∈ S then pauliZ else 1) * U i) =
      fun i => if i ∈ S then (U i)ᴴ * pauliZ * U i else 1 := by
    funext i
    by_cases h : i ∈ S
    · simp only [if_pos h]
    · simp only [if_neg h, Matrix.mul_one, hU]
  have hH : (tensor U)ᴴ * zString S * tensor U =
      tensor fun i => if i ∈ S then (U i)ᴴ * pauliZ * U i else 1 := by
    rw [hadj, zString, tensor_mul, tensor_mul]
    exact congrArg tensor hf
  -- conjugate by the parity gate first, then by the local unitaries
  calc _ = (tensor U)ᴴ * ((parityGate S q)ᴴ * evolution (zString {q}) t * parityGate S q) *
          tensor U := by
        rw [Matrix.conjTranspose_mul]; simp only [Matrix.mul_assoc]
    _ = _ := by rw [evolution_conj _ _ hV, hZ, evolution_conj _ _ hT, hH]
```

## The whole register

Take n + 1 qubits labelled 0 to n, let S be all of them, and let q be the last. Every factor of Z_S is now Z, so

V†Z_nV = Z ⊗ … ⊗ Z

V† exp(−itZ_n) V = exp(−it Z ⊗ … ⊗ Z).

The theorem holds for every natural number n and real t. Using `Fin (n + 1)` guarantees at least one qubit; for n = 0, V is the identity and both equations are immediate. The first equation is `parityGate_conj` for this S, and the second follows by `evolution_conj`.

```lean
/-- On `n + 1` qubits, let `V` replace the last bit by the parity of all bits. Then
`V* Z_last V = Z ⊗ ... ⊗ Z` and `V* exp(-i t Z_last) V = exp(-i t Z ⊗ ... ⊗ Z)`. -/
theorem parity_circuit (n : ℕ) (t : ℝ) :
    let V := parityGate (Finset.univ : Finset (Fin (n + 1))) (Fin.last n)
    Vᴴ * zString {Fin.last n} * V = tensor (fun _ => pauliZ) ∧
      Vᴴ * evolution (zString {Fin.last n}) t * V = evolution (tensor fun _ => pauliZ) t := by
  intro V
  obtain ⟨hV, hZ⟩ := parityGate_conj (Finset.univ : Finset (Fin (n + 1))) (Fin.last n)
    (Finset.mem_univ _)
  have hall : zString (Finset.univ : Finset (Fin (n + 1))) = tensor fun _ => pauliZ := by
    simp [zString]
  rw [hall] at hZ
  exact ⟨hZ, by rw [evolution_conj V _ hV, hZ]⟩

end

end ParityCircuit
```

```lean
#print axioms ParityCircuit.parityGate_eq_cnots
#print axioms ParityCircuit.parityGate_conj
#print axioms ParityCircuit.string_exponential
#print axioms ParityCircuit.parity_circuit
```

```
'ParityCircuit.parityGate_eq_cnots' depends on axioms: [propext, Classical.choice, Quot.sound]
'ParityCircuit.parityGate_conj' depends on axioms: [propext, Classical.choice, Quot.sound]
'ParityCircuit.string_exponential' depends on axioms: [propext, Classical.choice, Quot.sound]
'ParityCircuit.parity_circuit' depends on axioms: [propext, Classical.choice, Quot.sound]
```
